import Mathlib

/-!
# Halogen buried below a receding etch surface: identities for depth distributions

Each etch cycle implants the same halogen dose, with the same distribution of stopping depth R, then removes a thickness h. Atoms stay fixed until the surface reaches them. The steady inventory just after implantation, measured in doses, is the mean ⟨⌈R/h⌉⟩.

In a two-depth example, m is a positive integer; a fraction eps1 (0 < eps1 < 1) of the atoms stops at (m − 1 + eps1)h and the rest at (m + eps1)h, giving ceilings m and m + 1.

For continuous distributions, r is depth and f is the fractional part of r/h. The function G = h·f(1 − f)/2 serves to bound the error of the inventory estimate ⟨R⟩/h + 1/2. The assumed depth density for fluorine in silicon nitride is p(r) = r·exp(−r/a)/a², where the length a is half the mean depth.
-/

open Real

namespace HalogenBuriedBelowARecedingEtch

/-- The depths m − 1 + eps1 and m + eps1, in units of h, weighted by eps1 and 1 − eps1, have the mean m, independent of eps1. -/
theorem two_depth_mean_depth_eq (eps1 m : ℝ) (heps1 : 0 < eps1) (hm : 0 < m) :
    eps1 * (m - 1 + eps1) + (1 - eps1) * (m + eps1) = m := by
  ring

/-- The ceilings m and m + 1 of the two-depth example, weighted by eps1 and 1 − eps1, have the mean m + 1 − eps1. -/
theorem two_depth_mean_ceiling_eq (eps1 m : ℝ) (heps1 : 0 < eps1) (hm : 0 < m) :
    eps1 * m + (1 - eps1) * (m + 1) = m + 1 - eps1 := by
  ring

/-- The difference between 1/8 and G/h = f(1 − f)/2 equals (f − 1/2)²/2. -/
theorem one_eighth_sub_error_weight_eq_half_square (f : ℝ) (hf : 0 < f) :
    1 / 8 - f * (1 - f) / 2 = (f - 1 / 2) ^ 2 / 2 := by
  ring

/-- For positive r and a, the derivative of the depth density r·exp(−r/a)/a² with respect to the depth r is (1 − r/a)·exp(−r/a)/a². -/
theorem depth_density_derivative (r a : ℝ) (hr : 0 < r) (ha : 0 < a) :
    deriv (fun r ↦ r * exp ((-r) / a) / a ^ 2) r = (1 - r / a) * exp ((-r) / a) / a ^ 2 := by
  have hder : HasDerivAt (fun r ↦ r * exp ((-r) / a) / a ^ 2) _ r :=
    ((hasDerivAt_id' _).fun_mul ((hasDerivAt_id' _).fun_neg.div_const a).exp).div_const (a ^ 2)
  rw [hder.deriv]
  ring

end HalogenBuriedBelowARecedingEtch
